import Mathlib

/-!
# Split-off level of a substitutional atom in a semi-elliptic band

A sulfur atom replaces one oxygen atom in ZnO. The valence band is modelled by one orbital per anion site, with a semi-elliptic local density of states in the unperturbed host. The impurity shifts the orbital energy on its own site and leaves the couplings between orbitals unchanged. Here w is half the band width and v is the site shift, both positive. Energies are measured from the band centre, so the upper band edge lies at w. For v > w/2 the model has one level above the band, with energy v + w²/(4v) and weight 1 − w²/(4v²) on the impurity orbital. These two expressions are taken from the model as given.
-/

open Real

namespace SplitOffLevelOfASubstitutional

/-- The level energy v + w²/(4v) minus the energy w of the upper band edge equals (v − w/2)²/v. -/
theorem level_energy_sub_upper_band_edge (w v : ℝ) (hw : 0 < w) (hv : 0 < v) :
    v + w ^ 2 / (4 * v) - w = (v - w / 2) ^ 2 / v := by
  field_simp
  ring

/-- The derivative of the level energy v + w²/(4v) with respect to the site shift v, at fixed w, equals the impurity-site weight 1 − w²/(4v²). -/
theorem deriv_level_energy_eq_site_weight (w v : ℝ) (hw : 0 < w) (hv : 0 < v) :
    deriv (fun v ↦ v + w ^ 2 / (4 * v)) v = 1 - w ^ 2 / (4 * v ^ 2) := by
  have hder : HasDerivAt (fun v ↦ v + w ^ 2 / (4 * v)) _ v :=
    (hasDerivAt_id' _).fun_add ((hasDerivAt_const _ (w ^ 2)).fun_div ((hasDerivAt_id' _).const_mul 4) (by positivity))
  rw [hder.deriv]
  ring

end SplitOffLevelOfASubstitutional
